import Mathlib

/-!
# Self-energy shifts of the 1s level of hydrogen-like lead inferred from three level positions

The 1s level (energy E₀) of hydrogen-like lead is perturbed by lam times the one-loop self-energy Σ(E) and by an energy-independent probe uu·|1s⟩⟨1s| acting between loops. In a second-order model the level shift x solves x = K(x), with kernel K(x) = uu+lam·(a1+s1·x)+lam²·c1. Here a1 is the one-loop shift, s1 the slope d⟨1s|Σ|1s⟩/dE at E₀, and c1 the irreducible loop-after-loop shift. The shift is xm with the probe, and xw with a uniform potential energy uu instead, which also acts inside the loop.

Runs 1, 2, 3 have (lam,uu) = (1,0), (−1,0), (1,Us) and shifts y1, y2, y3; hps = (y1+y2)/2 and hms = (y1−y2)/2. The inferred values of s1, a1, c1 are ss = 1−Us/(y3−y1), Asy = hms−ss·hps, Csy = hps−ss·hms. Bsy is the inferred total loop-after-loop shift, and ks = (1−ss)²/Us. Denominators are assumed nonzero.
-/

open Real

namespace SelfEnergyShiftsOfTheS

/-- For positive a1, s1, c1, lam and uu, the shift xm = (uu + lam·a1 + lam²·c1)/(1 − lam·s1) solves the pole equation x = K(x). -/
theorem level_shift_solves_pole_equation (a1 s1 c1 lam uu xm : ℝ) (ha1 : 0 < a1) (hs1 : 0 < s1) (hc1 : 0 < c1) (hlam : 0 < lam)
    (huu : 0 < uu) (hne : 1 - lam * s1 ≠ 0)
    (exm : xm = (uu + lam * a1 + lam ^ 2 * c1) / (1 - lam * s1)) :
    uu + lam * (a1 + s1 * xm) + lam ^ 2 * c1 = xm := by
  subst exm
  field_simp
  ring

/-- For positive y1, y2, y3 and Us, the model shift with the inferred parameters at lam = 1 without a probe, (Asy + Csy)/(1 − ss), equals y1. -/
theorem inferred_parameters_reproduce_run_one (y1 y2 Us y3 hms hps ss Asy Csy : ℝ) (hy1 : 0 < y1) (hy2 : 0 < y2) (hUs : 0 < Us)
    (hy3 : 0 < y3) (hne : y3 - y1 ≠ 0) (hne1 : 1 - ss ≠ 0) (ehms : hms = (y1 - y2) / 2)
    (ehps : hps = (y1 + y2) / 2) (ess : ss = 1 - Us / (y3 - y1))
    (eAsy : Asy = hms - ss * hps) (eCsy : Csy = hps - ss * hms) :
    (Asy + Csy) / (1 - ss) = y1 := by
  subst eCsy eAsy ess ehps ehms
  grind

/-- For positive y1, y2, y3 and Us, the model shift with the inferred parameters at lam = −1 without a probe, (Csy − Asy)/(1 + ss), equals y2. -/
theorem inferred_parameters_reproduce_run_two (y1 y2 Us y3 hms hps ss Asy Csy : ℝ) (hy1 : 0 < y1) (hy2 : 0 < y2) (hUs : 0 < Us)
    (hy3 : 0 < y3) (hne : y3 - y1 ≠ 0) (hne1 : 1 + ss ≠ 0) (ehms : hms = (y1 - y2) / 2)
    (ehps : hps = (y1 + y2) / 2) (ess : ss = 1 - Us / (y3 - y1))
    (eAsy : Asy = hms - ss * hps) (eCsy : Csy = hps - ss * hms) :
    (Csy - Asy) / (1 + ss) = y2 := by
  subst eCsy eAsy ess ehps ehms
  grind

/-- For positive y1, y2, y3 and Us, the model shift with the inferred parameters at lam = 1 with probe strength Us, (Us + Asy + Csy)/(1 − ss), equals y3. -/
theorem inferred_parameters_reproduce_run_three (y1 y2 Us y3 hms hps ss Asy Csy : ℝ) (hy1 : 0 < y1) (hy2 : 0 < y2) (hUs : 0 < Us)
    (hy3 : 0 < y3) (hne : y3 - y1 ≠ 0) (hne1 : 1 - ss ≠ 0) (ehms : hms = (y1 - y2) / 2)
    (ehps : hps = (y1 + y2) / 2) (ess : ss = 1 - Us / (y3 - y1))
    (eAsy : Asy = hms - ss * hps) (eCsy : Csy = hps - ss * hms) :
    (Us + Asy + Csy) / (1 - ss) = y3 := by
  subst eCsy eAsy ess ehps ehms
  grind

/-- For positive y1, y2, y3 and Us, the sum Bsy of the irreducible part Csy and the reducible part Asy·ss equals (1 − ss²)·hps. -/
theorem total_loop_after_loop_shift_from_half_sum (y1 y2 Us y3 hms hps ss Asy Csy Bsy : ℝ) (hy1 : 0 < y1) (hy2 : 0 < y2) (hUs : 0 < Us)
    (hy3 : 0 < y3) (hne : y3 - y1 ≠ 0) (ehms : hms = (y1 - y2) / 2)
    (ehps : hps = (y1 + y2) / 2) (ess : ss = 1 - Us / (y3 - y1))
    (eAsy : Asy = hms - ss * hps) (eCsy : Csy = hps - ss * hms) (eBsy : Bsy = Csy + Asy * ss) :
    Bsy = (1 - ss ^ 2) * hps := by
  subst eBsy eCsy eAsy ess ehps ehms
  ring

/-- For positive y1, y3 and Us, the derivative of the inferred slope with respect to y3, at fixed y1 and Us, is ks = (1 − ss)²/Us. -/
theorem derivative_of_inferred_slope_wrt_run_three_shift (y1 Us y3 ss ks : ℝ) (hy1 : 0 < y1) (hUs : 0 < Us) (hy3 : 0 < y3) (hne : y3 - y1 ≠ 0)
    (ess : ss = 1 - Us / (y3 - y1)) (eks : ks = (1 - ss) ^ 2 / Us) :
    deriv (fun y3 ↦ 1 - Us / (y3 - y1)) y3 = ks := by
  subst eks ess
  have hder : HasDerivAt (fun y3 ↦ 1 - Us / (y3 - y1)) _ y3 :=
    ((hasDerivAt_const _ Us).fun_div ((hasDerivAt_id' _).sub_const y1) hne).const_sub 1
  rw [hder.deriv]
  field_simp
  ring

/-- For positive lam, y1, y2, y3 and Us, the shift predicted without a probe, (lam·Asy + lam²·Csy)/(1 − lam·ss), has derivative lam·(lam − 1)·(1 + ss)/(2·(1 − lam·ss)) with respect to y2, at fixed lam, y1, y3 and Us. -/
theorem derivative_of_predicted_shift_wrt_run_two_shift (lam y1 y2 Us y3 ss : ℝ) (hlam : 0 < lam) (hy1 : 0 < y1) (hy2 : 0 < y2) (hUs : 0 < Us)
    (hy3 : 0 < y3) (hne : y3 - y1 ≠ 0) (hne1 : 1 - lam * (1 - Us / (y3 - y1)) ≠ 0)
    (hne2 : 1 - lam * ss ≠ 0) (ess : ss = 1 - Us / (y3 - y1)) :
    deriv (fun y2 ↦ (lam * ((y1 - y2) / 2 - (1 - Us / (y3 - y1)) * ((y1 + y2) / 2)) + lam ^ 2 * ((y1 + y2) / 2 - (1 - Us / (y3 - y1)) * ((y1 - y2) / 2))) / (1 - lam * (1 - Us / (y3 - y1)))) y2 = lam * (lam - 1) * (1 + ss) / 2 / (1 - lam * ss) := by
  subst ess
  have hder : HasDerivAt (fun y2 ↦ (lam * ((y1 - y2) / 2 - (1 - Us / (y3 - y1)) * ((y1 + y2) / 2)) + lam ^ 2 * ((y1 + y2) / 2 - (1 - Us / (y3 - y1)) * ((y1 - y2) / 2))) / (1 - lam * (1 - Us / (y3 - y1)))) _ y2 :=
    ((((((hasDerivAt_id' _).const_sub y1).div_const 2).fun_sub ((((hasDerivAt_id' _).const_add y1).div_const 2).const_mul (1 - Us / (y3 - y1)))).const_mul lam).fun_add (((((hasDerivAt_id' _).const_add y1).div_const 2).fun_sub ((((hasDerivAt_id' _).const_sub y1).div_const 2).const_mul (1 - Us / (y3 - y1)))).const_mul (lam ^ 2))).div_const (1 - lam * (1 - Us / (y3 - y1)))
  rw [hder.deriv]
  ring

/-- For positive a1, s1, c1, lam and uu, the shift xw = uu + (lam·a1 + lam²·c1)/(1 − lam·s1), which is uu plus the shift without a probe, solves the pole equation for a uniform potential, x = uu + lam·(a1 + s1·(x − uu)) + lam²·c1. -/
theorem shift_in_uniform_potential_solves_pole_equation (a1 s1 c1 lam uu xw : ℝ) (ha1 : 0 < a1) (hs1 : 0 < s1) (hc1 : 0 < c1) (hlam : 0 < lam)
    (huu : 0 < uu) (hne : 1 - lam * s1 ≠ 0)
    (exw : xw = uu + (lam * a1 + lam ^ 2 * c1) / (1 - lam * s1)) :
    uu + lam * (a1 + s1 * (xw - uu)) + lam ^ 2 * c1 = xw := by
  subst exw
  field_simp
  ring

end SelfEnergyShiftsOfTheS
